import Mathlib

/-!
# Renormalisation flow near a fixed point and the correlation-length exponent of the O(n) magnet

Near a renormalisation-group fixed point in d dimensions, the small coupling g of a weakly relevant operator of scaling dimension x obeys, to second order, dg/dl = y·g − cc·g². Here l is the logarithm of the cutoff's growth factor, y = d−x, and cc is the normalised operator's coefficient in its operator product with itself (half the unit-sphere area is absorbed into g). g0 and gs denote g(0) and g(l).

For the O(n) magnet with field s, nn is the number of components n, and ee is ε = 4−d. At the Gaussian fixed point, the normal-ordered operators E=:s²: and U=:(s²)²: have two-point amplitudes 2n and 8n(n+2). The product E×E contains U with coefficient 1, and E×U contains E with coefficient 4(n+2). The new fixed point has first-order thermal eigenvalue y_t = 2−(n+2)ε/(n+8) and correlation-length exponent ν = 1/y_t. These relations are taken as given.
-/

open Real

namespace RenormalisationFlowNearAFixedPoint

/-- For positive y, cc, g0 and l, the coupling g(l) = (y/cc)/[1 + (y/(cc·g0) − 1)·exp(−y·l)] satisfies dg/dl = y·g − cc·g² wherever its denominator is nonzero. -/
theorem crossover_coupling_satisfies_flow_equation (y cc g0 l gs : ℝ) (hy : 0 < y) (hcc : 0 < cc) (hg0 : 0 < g0) (hl : 0 < l)
    (hne : 1 + (y / (cc * g0) - 1) * exp ((-y) * l) ≠ 0)
    (egs : gs = y / cc / (1 + (y / (cc * g0) - 1) * exp ((-y) * l))) :
    deriv (fun l ↦ y / cc / (1 + (y / (cc * g0) - 1) * exp ((-y) * l))) l = y * gs - cc * gs ^ 2 := by
  subst egs
  have hder : HasDerivAt (fun l ↦ y / cc / (1 + (y / (cc * g0) - 1) * exp ((-y) * l))) _ l :=
    (hasDerivAt_const _ (y / cc)).fun_div ((((hasDerivAt_id' _).const_mul (-y)).exp.const_mul (y / (cc * g0) - 1)).const_add 1) hne
  rw [hder.deriv]
  field_simp
  ring

/-- For positive y and cc, the derivative of the flow y·g − cc·g² with respect to the coupling equals −y at the new fixed point g = y/cc. -/
theorem flow_slope_at_new_fixed_point_eq_neg_y (y cc : ℝ) (hy : 0 < y) (hcc : 0 < cc) :
    deriv (fun g0 ↦ y * g0 - cc * g0 ^ 2) (y / cc) = -y := by
  have hder : HasDerivAt (fun g0 ↦ y * g0 - cc * g0 ^ 2) _ (y / cc) :=
    ((hasDerivAt_id' _).const_mul y).fun_sub (((hasDerivAt_id' _).fun_pow 2).const_mul cc)
  rw [hder.deriv]
  grind

/-- For n > 0, the derivative of ν = 1/[2 − (n+2)ε/(n+8)] with respect to ε equals (n+2)/(4(n+8)) at ε = 0. -/
theorem correlation_length_exponent_slope_at_zero_epsilon (nn : ℝ) (hnn : 0 < nn) (hne : 2 - (nn + 2) / (nn + 8) * 0 ≠ 0) :
    deriv (fun ee ↦ 1 / (2 - (nn + 2) / (nn + 8) * ee)) 0 = (nn + 2) / (4 * (nn + 8)) := by
  have hder : HasDerivAt (fun ee ↦ 1 / (2 - (nn + 2) / (nn + 8) * ee)) _ 0 :=
    (hasDerivAt_const _ 1).fun_div (((hasDerivAt_id' _).const_mul ((nn + 2) / (nn + 8))).const_sub 2) (by positivity)
  rw [hder.deriv]
  field_simp
  ring

end RenormalisationFlowNearAFixedPoint
